import Mathlib

/-!
# Diffusional creep of a thin film along its grain boundaries

A film of thickness H on a flat, rigid, frictionless substrate is stretched equally in both in-plane directions by the mean tensile stress s. Its rigid columnar grains move apart at the rate u, uniform over the depth, as atoms diffuse from the free surface into the vertical grain boundaries. No atoms cross the substrate interface. The depth z runs from 0 at the free surface to H at the interface. The normal traction on a boundary, positive in tension, is u/B·(Hz − z²/2), or equivalently 3s·(z/H − z²/(2H²)). Here B = wDV/(kT), with boundary width w, diffusivity D in the boundary, atomic volume V, Boltzmann constant k and temperature T. For the temperature dependence, b = 1/(kT), and D is proportional to exp(−Qa·b) with constant activation energy Qa. At fixed stress and geometry, the creep rate is then proportional to b·exp(−Qa·b).
-/

open Real

namespace DiffusionalCreepOfAThinFilm

/-- The derivative of the traction u/B·(Hz − z²/2) with respect to the depth z is zero at the substrate interface, z = H. -/
theorem traction_gradient_zero_at_sealed_interface (H B u : ℝ) (hH : 0 < H) (hB : 0 < B) (hu : 0 < u) :
    deriv (fun z ↦ u / B * (H * z - z ^ 2 / 2)) H = 0 := by
  have hder : HasDerivAt (fun z ↦ u / B * (H * z - z ^ 2 / 2)) _ H :=
    (((hasDerivAt_id' _).const_mul H).fun_sub (((hasDerivAt_id' _).fun_pow 2).div_const 2)).const_mul (u / B)
  rw [hder.deriv]
  ring

/-- At the substrate interface, the traction profile 3s·(z/H − z²/(2H²)) has the value 3s/2. -/
theorem traction_at_interface_eq_three_halves_mean_stress (H s : ℝ) (hH : 0 < H) (hs : 0 < s) :
    3 * s * (H / H - H ^ 2 / (2 * H ^ 2)) = 3 * s / 2 := by
  field_simp
  ring

/-- The negative derivative of the logarithm of b·exp(−Qa·b) with respect to b = 1/(kT) is Qa − 1/b, which is the activation energy minus kT. -/
theorem neg_log_derivative_of_creep_rate_factor (b Qa : ℝ) (hb : 0 < b) (hQa : 0 < Qa) :
    -deriv (fun b ↦ log (b * exp ((-Qa) * b))) b = Qa - 1 / b := by
  have hder : HasDerivAt (fun b ↦ log (b * exp ((-Qa) * b))) _ b :=
    ((hasDerivAt_id' _).fun_mul ((hasDerivAt_id' _).const_mul (-Qa)).exp).log (by positivity)
  rw [hder.deriv]
  field_simp
  ring

end DiffusionalCreepOfAThinFilm
